import Mathlib

/-!
# Derivatives in the restricted likelihood for balanced wafer data

Thickness is read at n sites on each of several wafers. The model has a constant mean and independent, normally distributed wafer effects (variance σ_A²) and site errors (variance σ_E²). Up to a constant, minus twice the restricted log likelihood is a sum of two terms of the form nu · log x + Sq / x. In the within-wafer term x is σ_E², and in the between-wafer term it is σ_E² + n·σ_A². Sq is the corresponding sum of squares and nu its number of degrees of freedom. Variances enter as numerical values in one fixed unit.

The pooled variance is the sum of both sums of squares divided by the sum of both degrees of freedom. The ratio r is the within-wafer mean square divided by this pooled variance. With σ_A² = 0, replacing the pooled variance by the within-wafer mean square as the value of σ_E² raises minus twice the restricted log likelihood by log r + 1/r − 1 per total degree of freedom.
-/

open Real

namespace DerivativesInTheRestrictedLikelihoodFor

/-- The derivative of the likelihood term nu · log x + Sq / x with respect to the variance x is nu · (x − Sq/nu) / x², where Sq/nu is the mean square. -/
theorem deriv_restricted_likelihood_term (x nu Sq : ℝ) (hx : 0 < x) (hnu : 0 < nu) (hSq : 0 < Sq) :
    deriv (fun x ↦ nu * log x + Sq / x) x = nu * (x - Sq / nu) / x ^ 2 := by
  have hder : HasDerivAt (fun x ↦ nu * log x + Sq / x) _ x :=
    (((hasDerivAt_id' _).log (by positivity)).const_mul nu).fun_add ((hasDerivAt_const _ Sq).fun_div (hasDerivAt_id' _) (by positivity))
  rw [hder.deriv]
  field_simp
  ring

/-- The derivative of the cost per degree of freedom, log r + 1/r − 1, with respect to the variance ratio r is (r − 1) / r². -/
theorem deriv_unpooled_likelihood_cost (r : ℝ) (hr : 0 < r) :
    deriv (fun r ↦ log r + 1 / r - 1) r = (r - 1) / r ^ 2 := by
  have hder : HasDerivAt (fun r ↦ log r + 1 / r - 1) _ r :=
    (((hasDerivAt_id' _).log (by positivity)).fun_add ((hasDerivAt_const _ 1).fun_div (hasDerivAt_id' _) (by positivity))).sub_const 1
  rw [hder.deriv]
  field_simp
  ring

end DerivativesInTheRestrictedLikelihoodFor
